import Mathlib

/-!
# Hall response of Dirac electrons in a magnetic field: steps towards the Středa formula and the half-integer Kubo sum

Independent Dirac electrons of charge −e occupy the xy plane at zero temperature in a perpendicular field B > 0, with the chemical potential in a gap. The Hall current is jx = −sH·Ey, jy = sH·Ex, where sH is the Hall conductivity σ_yx. The coordinates are x and y, and Bdot is dB/dt. The first two theorems use the electric field Ex = Bdot·y/2, Ey = −Bdot·x/2.

One cone has Landau levels Eₘ = sgn(m)·ε·√|m| for integer m, with ε = v√(2ħeB) and Dirac velocity v. Nn is the index of the highest filled level, treated as a positive real number. The Kubo formula is taken as given: with a cutoff symmetric in energy, only the transitions Nn → Nn+1 and −Nn → Nn+1 remain. Each contributes, in units of e²/h, 1/4 divided by the square of its energy difference in units of ε.
-/

open Real

namespace HallResponseOfDiracElectronsIn

/-- For positive x, y and Bdot, the electric field Ex = Bdot·y/2, Ey = −Bdot·x/2 has the curl ∂Ey/∂x − ∂Ex/∂y = −Bdot, as Faraday's law requires. -/
theorem induced_field_curl_eq_neg_field_rate (x y Bdot : ℝ) (hx : 0 < x) (hy : 0 < y) (hBdot : 0 < Bdot) :
    deriv (fun x ↦ (-Bdot) * x / 2) x - deriv (fun y ↦ Bdot * y / 2) y = -Bdot := by
  have hder1 : HasDerivAt (fun x ↦ (-Bdot) * x / 2) _ x :=
    ((hasDerivAt_id' _).const_mul (-Bdot)).div_const 2
  have hder2 : HasDerivAt (fun y ↦ Bdot * y / 2) _ y :=
    ((hasDerivAt_id' _).const_mul Bdot).div_const 2
  rw [hder1.deriv, hder2.deriv]
  ring

/-- For positive x, y, sH and Bdot, the Hall current driven by the electric field Ex = Bdot·y/2, Ey = −Bdot·x/2 has the divergence ∂jx/∂x + ∂jy/∂y = sH·Bdot. -/
theorem hall_current_divergence_eq_conductivity_mul_field_rate (x y sH Bdot : ℝ) (hx : 0 < x) (hy : 0 < y) (hsH : 0 < sH) (hBdot : 0 < Bdot) :
    deriv (fun x ↦ (-sH) * ((-Bdot) * x / 2)) x + deriv (fun y ↦ sH * (Bdot * y / 2)) y = sH * Bdot := by
  have hder1 : HasDerivAt (fun x ↦ (-sH) * ((-Bdot) * x / 2)) _ x :=
    (((hasDerivAt_id' _).const_mul (-Bdot)).div_const 2).const_mul (-sH)
  have hder2 : HasDerivAt (fun y ↦ sH * (Bdot * y / 2)) _ y :=
    (((hasDerivAt_id' _).const_mul Bdot).div_const 2).const_mul sH
  rw [hder1.deriv, hder2.deriv]
  ring

/-- For Nn > 0 and a nonzero first denominator, the Kubo terms (1/4)/(√(Nn+1) − √Nn)² and (1/4)/(√(Nn+1) + √Nn)² of the transitions Nn → Nn+1 and −Nn → Nn+1 add up to Nn + 1/2. -/
theorem two_kubo_terms_sum_to_index_plus_half (Nn : ℝ) (hNn : 0 < Nn) (hne : (√(Nn + 1) - √Nn) ^ 2 ≠ 0) :
    1 / 4 / (√(Nn + 1) - √Nn) ^ 2 + 1 / 4 / (√(Nn + 1) + √Nn) ^ 2 = Nn + 1 / 2 := by
  grind

end HallResponseOfDiracElectronsIn
